import Mathlib

/-!
# Double-barrier height at a charged grain boundary

A solid has grains of width ws and static permittivity es (vacuum permittivity included, SI units), with a uniform density Nn of ionised donors, each carrying the elementary charge qs. Each planar boundary has Qs electron traps per area and holds ss trapped electrons per area. In the depletion limit (zero temperature, no kinetic energy of conduction electrons), a layer of width ss/(2·Nn) on each side lacks conduction electrons. Within it, at distance x from the boundary, an electron's potential energy relative to the grain centre is u(x) = qs²·Nn·(ss/(2·Nn) − x)²/(2·es). The barrier height is u(0) = qs²·ss²/(8·es·Nn), with ss = Qs for filled traps and ss = Nn·ws for fully depleted grains. These two barriers cross at donor density Qs/ws and height E* = qs²·Qs·ws/(8·es). The ratio v is the donor density divided by Qs/ws.
-/

open Real

namespace DoubleBarrierHeightAtACharged

/-- The parabolic potential energy u(x) of the depletion layer has slope du/dx = −qs²·ss/(2·es) at the boundary x = 0. -/
theorem depletion_profile_slope_at_boundary (qs es Nn ss : ℝ) (hqs : 0 < qs) (hes : 0 < es) (hNn : 0 < Nn) (hss : 0 < ss) :
    deriv (fun x ↦ qs ^ 2 * Nn * (ss / (2 * Nn) - x) ^ 2 / (2 * es)) 0 = (-qs ^ 2) * ss / (2 * es) := by
  have hder : HasDerivAt (fun x ↦ qs ^ 2 * Nn * (ss / (2 * Nn) - x) ^ 2 / (2 * es)) _ 0 :=
    ((((hasDerivAt_id' _).const_sub (ss / (2 * Nn))).fun_pow 2).const_mul (qs ^ 2 * Nn)).div_const (2 * es)
  rw [hder.deriv]
  grind

/-- At donor density v·Qs/ws, the barrier expression for filled traps equals E*/v. -/
theorem filled_trap_barrier_eq_crossing_height_div_reduced_density (v qs es ws Qs : ℝ) (hv : 0 < v) (hqs : 0 < qs) (hes : 0 < es) (hws : 0 < ws)
    (hQs : 0 < Qs) :
    qs ^ 2 * Qs ^ 2 / (8 * es * (v * Qs / ws)) = qs ^ 2 * Qs * ws / (8 * es) / v := by
  field_simp

/-- At donor density v·Qs/ws, the barrier expression for fully depleted grains equals E*·v. -/
theorem depleted_grain_barrier_eq_crossing_height_mul_reduced_density (v qs es ws Qs : ℝ) (hv : 0 < v) (hqs : 0 < qs) (hes : 0 < es) (hws : 0 < ws)
    (hQs : 0 < Qs) :
    qs ^ 2 * (v * Qs / ws) * ws ^ 2 / (8 * es) = qs ^ 2 * Qs * ws / (8 * es) * v := by
  field_simp

/-- Half the square of the boundary slope of u, whose magnitude is qs²·ss/(2·es), multiplied by es/(qs²·Nn), equals the depletion-limit barrier qs²·ss²/(8·es·Nn). -/
theorem scaled_half_square_of_boundary_slope_eq_depletion_barrier (qs es Nn ss : ℝ) (hqs : 0 < qs) (hes : 0 < es) (hNn : 0 < Nn) (hss : 0 < ss) :
    es / (qs ^ 2 * Nn) * (qs ^ 2 * ss / (2 * es)) ^ 2 / 2 = qs ^ 2 * ss ^ 2 / (8 * es * Nn) := by
  field_simp
  ring

end DoubleBarrierHeightAtACharged
